import Mathlib

/-!
# Compression of a thin, nearly incompressible polishing-pad land

A linearly elastic polishing-pad land (half-width a, height h, bulk modulus Ks, shear modulus Gs≪Ks), bonded below, with free sides, is compressed by εh in plane strain by a rigid frictionless wafer. Put X=x/a, Z=z/h, dl=h/a≪1, ss=√(3Gs/Ks)/dl.

With C=cosh(ss·X)/cosh(ss) and Sf=sinh(ss·X)/cosh(ss), the leading-order pressure is εKs·P, where P=1−C, and Tedge=ss·tanh(ss). The horizontal displacement is εa·Uf, with height profile fz. mC, mC2, mS2 are the cross-section means of C, C², Sf². Phi is the leading-order apparent modulus divided by Ks. Without the bond, the lateral strain is ε·exx.

A lower bound on the modulus uses trial stresses, in units of εKs, τxx=τyy=−q0, τzz=−(q0+Dq), τxz=−dl·(1−Z)·q1. Here q0, q1, q2 are a trial pressure Q(X) and its derivatives Q′, Q″; tmean is the mean normal stress, dev2 the squared deviator, Wstar the complementary energy density divided by ε²Ks/2. mopt is the chosen decay rate in X of Q's edge correction.
-/

open Real

namespace CompressionOfAThinNearlyIncompressible

/-- At the edge X = 1 the function C equals 1, so the leading-order pressure P = 1 − C is zero there. -/
theorem pressure_vanishes_at_edge (ss : ℝ) (hss : 0 < ss) :
    cosh (ss * 1) / cosh ss = 1 := by
  field_simp

/-- For X, Z > 0, the scaled horizontal displacement Uf = Sf·fz/ss, with the parabolic profile fz = 3Z − 3Z²/2, equals −P′(X)·fz/ss². -/
theorem horizontal_displacement_from_pressure_gradient (X Z ss Sf fz Uf : ℝ) (hX : 0 < X) (hZ : 0 < Z) (hss : 0 < ss)
    (eSf : Sf = sinh (ss * X) / cosh ss) (efz : fz = 3 * Z - 3 * Z ^ 2 / 2)
    (eUf : Uf = Sf * fz / ss) :
    Uf = (-deriv (fun X ↦ 1 - cosh (ss * X) / cosh ss) X) * fz / ss ^ 2 := by
  subst eUf efz eSf
  have hder : HasDerivAt (fun X ↦ 1 - cosh (ss * X) / cosh ss) _ X :=
    (((hasDerivAt_id' _).const_mul ss).cosh.div_const (cosh ss)).const_sub 1
  rw [hder.deriv]
  field_simp

/-- The vertical displacement in units of εh, −Z + C·Z(1 − Z)(2 − Z)/2, equals −1 on the top Z = 1 for every X > 0. -/
theorem vertical_displacement_matches_wafer_at_top (X ss : ℝ) (hX : 0 < X) (hss : 0 < ss) :
    (-1) + cosh (ss * X) / cosh ss * (1 * (1 - 1) * (2 - 1) / 2) = -1 := by
  ring

/-- Given the closed forms of the means mC, mC2 and mS2, the mean square pressure 1 − 2·mC + mC2 and the shear term mS2 add up to Phi = 1 − tanh(ss)/ss. -/
theorem volumetric_and_shear_terms_sum_to_modulus (ss Phi mC mC2 mS2 : ℝ) (hss : 0 < ss) (ePhi : Phi = 1 - tanh ss / ss)
    (emC : mC = tanh ss / ss) (emC2 : mC2 = (tanh ss / ss + 1 / (cosh ss) ^ 2) / 2)
    (emS2 : mS2 = (tanh ss / ss - 1 / (cosh ss) ^ 2) / 2) :
    1 - 2 * mC + mC2 + mS2 = Phi := by
  subst emS2 emC2 emC ePhi
  ring

/-- In the unbonded land with vertical strain −ε and exx = (3Ks − 2Gs)/(3Ks + 4Gs), the pressure equals the lateral deviatoric stress, so the lateral normal stress is zero. -/
theorem unbonded_lateral_stress_vanishes (Gs Ks exx : ℝ) (hGs : 0 < Gs) (hKs : 0 < Ks)
    (eexx : exx = (3 * Ks - 2 * Gs) / (3 * Ks + 4 * Gs)) :
    Ks * (1 - exx) = 2 * Gs * (exx - (exx - 1) / 3) := by
  subst eexx
  field_simp
  ring

/-- With exx = (3Ks − 2Gs)/(3Ks + 4Gs), the vertical compressive stress of the unbonded land divided by ε is 4Gs(3Ks + Gs)/(3Ks + 4Gs). -/
theorem unbonded_land_modulus (Gs Ks exx : ℝ) (hGs : 0 < Gs) (hKs : 0 < Ks)
    (eexx : exx = (3 * Ks - 2 * Gs) / (3 * Ks + 4 * Gs)) :
    -(Ks * (exx - 1) + 2 * Gs * ((-1) - (exx - 1) / 3)) = 4 * Gs * (3 * Ks + Gs) / (3 * Ks + 4 * Gs) := by
  subst eexx
  field_simp
  ring

/-- For positive Z, q0, q1, q2 and Dq = dl²(1 − Z)²·q2/2, the scaled complementary energy density of the trial stress equals (q0 + Dq/3)² + Dq²/(ss²·dl²) + 3(1 − Z)²·q1²/ss². -/
theorem complementary_energy_of_trial_stress (Z ss dl q0 q1 q2 Dq tmean dev2 Wstar : ℝ) (hZ : 0 < Z) (hss : 0 < ss) (hdl : 0 < dl)
    (hq0 : 0 < q0) (hq1 : 0 < q1) (hq2 : 0 < q2) (eDq : Dq = dl ^ 2 * (1 - Z) ^ 2 * q2 / 2)
    (etmean : tmean = ((-q0) - q0 - (q0 + Dq)) / 3)
    (edev2 : dev2 = 2 * ((-q0) - tmean) ^ 2 + ((-(q0 + Dq)) - tmean) ^ 2 + 2 * (dl * (1 - Z) * q1) ^ 2)
    (eWstar : Wstar = tmean ^ 2 + 3 / (ss ^ 2 * dl ^ 2) * dev2 / 2) :
    Wstar = (q0 + Dq / 3) ^ 2 + Dq ^ 2 / (ss ^ 2 * dl ^ 2) + 3 * (1 - Z) ^ 2 * q1 ^ 2 / ss ^ 2 := by
  subst eWstar edev2 etmean eDq
  field_simp
  ring

/-- The derivative of the scaled pressure P with respect to X at the edge X = 1 is −Tedge = −ss·tanh(ss). -/
theorem pressure_slope_at_edge (ss Tedge : ℝ) (hss : 0 < ss) (eTedge : Tedge = ss * tanh ss) :
    deriv (fun X ↦ 1 - cosh (ss * X) / cosh ss) 1 = -Tedge := by
  subst eTedge
  have hder : HasDerivAt (fun X ↦ 1 - cosh (ss * X) / cosh ss) _ 1 :=
    (((hasDerivAt_id' _).const_mul ss).cosh.div_const (cosh ss)).const_sub 1
  rw [hder.deriv]
  rw [Real.tanh_eq_sinh_div_cosh]
  field_simp

/-- At mopt = √20/dl, the factor 1/mopt + dl²·mopt/20 in the leading error term of the lower bound equals 2·dl/√20. -/
theorem lower_bound_error_factor_at_chosen_decay_rate (dl mopt : ℝ) (hdl : 0 < dl) (emopt : mopt = √20 / dl) :
    1 / mopt + dl ^ 2 * mopt / 20 = 2 * dl / √20 := by
  subst emopt
  field_simp
  rw [Real.sq_sqrt (by positivity)]
  ring

end CompressionOfAThinNearlyIncompressible
